import Mathlib

/-!
# Photoelasticity of an isotropic solid and the strains of a bent fibre

A transparent, optically isotropic solid is under small static stress and obeys Hooke's law, with Young's modulus Ys and Poisson's ratio v. Along the principal axes, s1, s2, s3 are the stresses (tension positive) and k1, k2, k3 the strains. d1 is the change, along axis 1, of the relative impermeability, the inverse of the optical relative permittivity tensor. The photoelastic coefficients a11 and a12 give the effect of a strain on the impermeability component along its own axis and along each perpendicular axis.

In the second part, a fibre of such a solid is bent so that its centre line has radius Rs. From an origin on the centre line, x points away from the centre of curvature, y is normal to the plane of the bend, and z runs along the fibre. The displacement is u_x = −(z² + v(x² − y²))/(2Rs), u_y = −vxy/Rs, u_z = xz/Rs.
-/

open Real

namespace PhotoelasticityOfAnIsotropicSolidAnd

/-- The impermeability change along principal axis 1 is a term proportional to the sum of the three principal stresses plus a term proportional to the stress along that axis. The coefficients follow from the photoelastic coefficients, Young's modulus and Poisson's ratio. -/
theorem impermeability_change_from_principal_stresses (v a11 a12 s1 s2 s3 Ys k1 k2 k3 d1 : ℝ) (hv : 0 < v) (ha11 : 0 < a11) (ha12 : 0 < a12)
    (hs1 : 0 < s1) (hs2 : 0 < s2) (hs3 : 0 < s3) (hYs : 0 < Ys)
    (ek1 : k1 = (s1 - v * (s2 + s3)) / Ys) (ek2 : k2 = (s2 - v * (s3 + s1)) / Ys)
    (ek3 : k3 = (s3 - v * (s1 + s2)) / Ys) (ed1 : d1 = a11 * k1 + a12 * (k2 + k3)) :
    d1 = ((1 - v) * a12 - v * a11) / Ys * (s1 + s2 + s3) + (a11 - a12) * (1 + v) / Ys * s1 := by
  subst ed1 ek3 ek2 ek1
  ring

/-- The normal strain along the bent fibre, ∂u_z/∂z, is x/Rs. -/
theorem bent_fibre_axial_strain (x z Rs : ℝ) (hx : 0 < x) (hz : 0 < z) (hRs : 0 < Rs) :
    deriv (fun z ↦ x * z / Rs) z = x / Rs := by
  have hder : HasDerivAt (fun z ↦ x * z / Rs) _ z :=
    ((hasDerivAt_id' _).const_mul x).div_const Rs
  rw [hder.deriv]
  ring

/-- The normal strain along x, ∂u_x/∂x, is −v x/Rs. -/
theorem bent_fibre_transverse_strain_in_bend_plane (x y z v Rs : ℝ) (hx : 0 < x) (hy : 0 < y) (hz : 0 < z) (hv : 0 < v) (hRs : 0 < Rs) :
    deriv (fun x ↦ (-(z ^ 2 + v * (x ^ 2 - y ^ 2))) / (2 * Rs)) x = (-v) * x / Rs := by
  have hder : HasDerivAt (fun x ↦ (-(z ^ 2 + v * (x ^ 2 - y ^ 2))) / (2 * Rs)) _ x :=
    (((((hasDerivAt_id' _).fun_pow 2).sub_const (y ^ 2)).const_mul v).const_add (z ^ 2)).fun_neg.div_const (2 * Rs)
  rw [hder.deriv]
  ring

/-- The normal strain along y, ∂u_y/∂y, is −v x/Rs. -/
theorem bent_fibre_transverse_strain_normal_to_bend_plane (x y v Rs : ℝ) (hx : 0 < x) (hy : 0 < y) (hv : 0 < v) (hRs : 0 < Rs) :
    deriv (fun y ↦ (-v) * x * y / Rs) y = (-v) * x / Rs := by
  have hder : HasDerivAt (fun y ↦ (-v) * x * y / Rs) _ y :=
    ((hasDerivAt_id' _).const_mul ((-v) * x)).div_const Rs
  rw [hder.deriv]
  ring

/-- The sum ∂u_x/∂y + ∂u_y/∂x is zero, so the bent fibre has no shear strain in the xy plane. -/
theorem bent_fibre_xy_shear_strain_zero (x y z v Rs : ℝ) (hx : 0 < x) (hy : 0 < y) (hz : 0 < z) (hv : 0 < v) (hRs : 0 < Rs) :
    deriv (fun y ↦ (-(z ^ 2 + v * (x ^ 2 - y ^ 2))) / (2 * Rs)) y + deriv (fun x ↦ (-v) * x * y / Rs) x = 0 := by
  have hder1 : HasDerivAt (fun y ↦ (-(z ^ 2 + v * (x ^ 2 - y ^ 2))) / (2 * Rs)) _ y :=
    (((((hasDerivAt_id' _).fun_pow 2).const_sub (x ^ 2)).const_mul v).const_add (z ^ 2)).fun_neg.div_const (2 * Rs)
  have hder2 : HasDerivAt (fun x ↦ (-v) * x * y / Rs) _ x :=
    (((hasDerivAt_id' _).const_mul (-v)).mul_const y).div_const Rs
  rw [hder1.deriv, hder2.deriv]
  ring

/-- The sum ∂u_x/∂z + ∂u_z/∂x is zero, so the bent fibre has no shear strain in the xz plane. -/
theorem bent_fibre_xz_shear_strain_zero (x y z v Rs : ℝ) (hx : 0 < x) (hy : 0 < y) (hz : 0 < z) (hv : 0 < v) (hRs : 0 < Rs) :
    deriv (fun z ↦ (-(z ^ 2 + v * (x ^ 2 - y ^ 2))) / (2 * Rs)) z + deriv (fun x ↦ x * z / Rs) x = 0 := by
  have hder1 : HasDerivAt (fun z ↦ (-(z ^ 2 + v * (x ^ 2 - y ^ 2))) / (2 * Rs)) _ z :=
    (((hasDerivAt_id' _).fun_pow 2).add_const (v * (x ^ 2 - y ^ 2))).fun_neg.div_const (2 * Rs)
  have hder2 : HasDerivAt (fun x ↦ x * z / Rs) _ x :=
    ((hasDerivAt_id' _).mul_const z).div_const Rs
  rw [hder1.deriv, hder2.deriv]
  ring

end PhotoelasticityOfAnIsotropicSolidAnd
